import Mathlib

/-!
# Current crowding under a metal contact on a resistive sheet

An equipotential metal overlaps a semiconductor sheet of constant sheet resistance rs, from the contact edge x = 0 to the film's end x = ll. In a steady state, uniform across the width, the metal–sheet voltage V and lateral current per width i obey dV/dx = −rs·i and di/dx = −J(V), where J is the vertical current density. The edge voltage is v0, the edge current per width is ie, and i(ll) = 0.

An ohmic contact has transfer length lt = √(ρc/rs), with ρc the specific contact resistivity. A saturated barrier passes density js at every V > 0; its squared long-overlap current per width is 2·js·v0/rs, and a fully active overlap carries js·ll. A strongly forward-biased diode has J ≈ rs·i²/(2·vn) in a long overlap, where vn is the ideality factor times the thermal voltage kT/q. All parameters are positive.
-/

open Real

namespace CurrentCrowdingUnderAMetalContact

/-- For the ohmic voltage profile v0·cosh((ll − x)/lt)/cosh(ll/lt), the edge current per width, minus the slope at x = 0 divided by rs, equals v0·tanh(ll/lt)/(rs·lt). -/
theorem ohmic_edge_current_from_cosh_profile (v0 rs ll lt : ℝ) (hv0 : 0 < v0) (hrs : 0 < rs) (hll : 0 < ll) (hlt : 0 < lt) :
    (-deriv (fun x ↦ v0 * cosh ((ll - x) / lt) / cosh (ll / lt)) 0) / rs = v0 * tanh (ll / lt) / (rs * lt) := by
  have hder : HasDerivAt (fun x ↦ v0 * cosh ((ll - x) / lt) / cosh (ll / lt)) _ 0 :=
    ((((hasDerivAt_id' _).const_sub ll).div_const lt).cosh.const_mul v0).div_const (cosh (ll / lt))
  rw [hder.deriv]
  simp only [Real.sinh_eq, Real.cosh_eq, Real.tanh_eq_sinh_div_cosh]
  field_simp
  ring

/-- For a saturated barrier with the whole overlap active, the bound (v0/(rs·ll))² minus the deficit in squared current, 2·js·v0/rs − (js·ll)², equals the square of v0/(rs·ll) − js·ll. -/
theorem saturated_barrier_bound_slack_is_square (v0 rs js ll : ℝ) (hv0 : 0 < v0) (hrs : 0 < rs) (hjs : 0 < js) (hll : 0 < ll) :
    (v0 / (rs * ll)) ^ 2 - (2 * js * v0 / rs - (js * ll) ^ 2) = (v0 / (rs * ll) - js * ll) ^ 2 := by
  field_simp
  ring

/-- For a saturated barrier at the edge voltage v0 = rs·js·ll², the squared long-overlap current 2·js·v0/rs exceeds (js·ll)² by exactly the bound (v0/(rs·ll))². -/
theorem saturated_barrier_bound_attained (rs js ll : ℝ) (hrs : 0 < rs) (hjs : 0 < js) (hll : 0 < ll) :
    2 * js * (rs * js * ll ^ 2) / rs - (js * ll) ^ 2 = (rs * js * ll ^ 2 / (rs * ll)) ^ 2 := by
  field_simp
  ring

/-- The lateral current profile i(x) = ie/(1 + x·rs·ie/(2·vn)) satisfies di/dx = −rs·i²/(2·vn), the equation for a long, strongly forward-biased diode contact, at every x > 0. -/
theorem forward_diode_current_profile_solves_ode (x rs vn ie : ℝ) (hx : 0 < x) (hrs : 0 < rs) (hvn : 0 < vn) (hie : 0 < ie) :
    deriv (fun x ↦ ie / (1 + x * rs * ie / (2 * vn))) x = (-rs) * (ie / (1 + x * rs * ie / (2 * vn))) ^ 2 / (2 * vn) := by
  have hder : HasDerivAt (fun x ↦ ie / (1 + x * rs * ie / (2 * vn))) _ x :=
    (hasDerivAt_const _ ie).fun_div (((((hasDerivAt_id' _).mul_const rs).mul_const ie).div_const (2 * vn)).const_add 1) (by positivity)
  rw [hder.deriv]
  field_simp
  ring

end CurrentCrowdingUnderAMetalContact
